import Mathlib

/-!
# Wall taper of a cyclically etched trench whose floor slows with depth

A silicon trench is etched by alternating passivation and etch steps. Each cycle cuts a vertical wall band at the same width; each band recedes laterally by us in every later cycle. Etchant diffuses quasi-steadily with constant diffusivity and reacts, to first order, only at the floor, which moves proportionally to the flux. The advance per cycle at floor depth h is then ps/(1+h/Ls), where ps is the initial advance and Ls is diffusivity divided by reaction velocity.

Here m is etch time counted in etch steps, z is depth below the surface, Hs is the final depth, and es = Hs/Ls. The smoothed outward recession of one wall, taken as given, is

r(z) = (us(Hs−z)/ps)·[1+(es/2)(1+z/Hs)].

The wall slope −dr/dz is the tangent of the lean from the vertical. The mean advance per cycle is ps/(1+es/2).
-/

open Real

namespace WallTaperOfACyclicallyEtched

/-- For m > 0, the floor depth h(m) = Ls·(√(1 + 2·ps·m/Ls) − 1) satisfies dh/dm = ps/(1 + h/Ls). -/
theorem square_root_floor_depth_satisfies_slowing_law (ps Ls m : ℝ) (hps : 0 < ps) (hLs : 0 < Ls) (hm : 0 < m)
    (hne : 1 + (√(1 + 2 * ps * m / Ls) - 1) ≠ 0) :
    deriv (fun m ↦ Ls * (√(1 + 2 * ps * m / Ls) - 1)) m = ps / (1 + (√(1 + 2 * ps * m / Ls) - 1)) := by
  have hder : HasDerivAt (fun m ↦ Ls * (√(1 + 2 * ps * m / Ls) - 1)) _ m :=
    ((((((hasDerivAt_id' _).const_mul (2 * ps)).div_const Ls).const_add 1).sqrt (by positivity)).sub_const 1).const_mul Ls
  rw [hder.deriv]
  grind

/-- At depth z > 0, the wall slope −dr/dz equals (us/ps)·(1 + es·z/Hs). -/
theorem wall_slope_grows_linearly_with_depth (us ps Hs z es : ℝ) (hus : 0 < us) (hps : 0 < ps) (hHs : 0 < Hs) (hz : 0 < z)
    (hes : 0 < es) :
    -deriv (fun z ↦ us * (Hs - z) / ps * (1 + es / 2 * (1 + z / Hs))) z = us / ps * (1 + es * z / Hs) := by
  have hder : HasDerivAt (fun z ↦ us * (Hs - z) / ps * (1 + es / 2 * (1 + z / Hs))) _ z :=
    ((((hasDerivAt_id' _).const_sub Hs).const_mul us).div_const ps).fun_mul (((((hasDerivAt_id' _).div_const Hs).const_add 1).const_mul (es / 2)).const_add 1)
  rw [hder.deriv]
  field_simp
  ring

/-- The factor z·(Hs − z), which gives the shape of the wall's bulge beyond the chord joining its ends, has zero derivative at mid-depth z = Hs/2. -/
theorem bulge_shape_stationary_at_mid_depth (Hs : ℝ) (hHs : 0 < Hs) :
    deriv (fun z ↦ z * (Hs - z)) (Hs / 2) = 0 := by
  have hder : HasDerivAt (fun z ↦ z * (Hs - z)) _ (Hs / 2) :=
    (hasDerivAt_id' _).fun_mul ((hasDerivAt_id' _).const_sub Hs)
  rw [hder.deriv]
  ring

/-- At mid-depth, the wall slope equals the lateral loss per cycle us divided by the mean advance ps/(1 + es/2). -/
theorem mid_depth_slope_eq_lateral_loss_over_mean_advance (us ps Hs es : ℝ) (hus : 0 < us) (hps : 0 < ps) (hHs : 0 < Hs) (hes : 0 < es) :
    -deriv (fun z ↦ us * (Hs - z) / ps * (1 + es / 2 * (1 + z / Hs))) (Hs / 2) = us / (ps / (1 + es / 2)) := by
  have hder : HasDerivAt (fun z ↦ us * (Hs - z) / ps * (1 + es / 2 * (1 + z / Hs))) _ (Hs / 2) :=
    ((((hasDerivAt_id' _).const_sub Hs).const_mul us).div_const ps).fun_mul (((((hasDerivAt_id' _).div_const Hs).const_add 1).const_mul (es / 2)).const_add 1)
  rw [hder.deriv]
  field_simp
  ring

/-- For the recession profile with its constant factor us/ps removed, the slope at the bottom (z = Hs) divided by the slope at the top (z = 0) equals 1 + es. -/
theorem bottom_to_top_slope_ratio_eq_one_add_es (Hs es : ℝ) (hHs : 0 < Hs) (hes : 0 < es)
    (hne : deriv (fun z ↦ (Hs - z) * (1 + es / 2 * (1 + z / Hs))) 0 ≠ 0) :
    deriv (fun z ↦ (Hs - z) * (1 + es / 2 * (1 + z / Hs))) Hs / deriv (fun z ↦ (Hs - z) * (1 + es / 2 * (1 + z / Hs))) 0 = 1 + es := by
  have hder1 : HasDerivAt (fun z ↦ (Hs - z) * (1 + es / 2 * (1 + z / Hs))) _ Hs :=
    ((hasDerivAt_id' _).const_sub Hs).fun_mul (((((hasDerivAt_id' _).div_const Hs).const_add 1).const_mul (es / 2)).const_add 1)
  have hder2 : HasDerivAt (fun z ↦ (Hs - z) * (1 + es / 2 * (1 + z / Hs))) _ 0 :=
    ((hasDerivAt_id' _).const_sub Hs).fun_mul (((((hasDerivAt_id' _).div_const Hs).const_add 1).const_mul (es / 2)).const_add 1)
  rw [hder1.deriv, hder2.deriv]
  field_simp
  ring

end WallTaperOfACyclicallyEtched
